import Mathlib

/-!
# Final utilisation of a precursor pulse in CVD with diffusion between parallel plates

A dilute precursor pulse of uniform initial density c₀ fills the isothermal gap −L < x < L between two plates. It diffuses with constant coefficient D, is pumped away at the rate c/τ per unit volume (c is the local density), and does not react in the gas. The walls consume it with flux kₛ·c, kₛ constant.

In the theorems, p is φ = L/√(Dτ), Ks is K = kₛτ/L (both positive), and y = x/L. Thus Ks·p² is the Damköhler number Da = kₛL/D. The time-integrated density divided by c₀τ is taken to be

u(y) = 1 − Ks·p²·cosh(p·y)/(p·sinh p + Ks·p²·cosh p).

The final utilisation, the fraction of the pulse eventually deposited, is η∞ = Ks·u(1). For a well-mixed gas it is η₀ = Ks/(1 + Ks).
-/

open Real

namespace FinalUtilisationOfAPrecursorPulse

/-- The time-integrated density profile satisfies −u′(1) = Da·u(1): at the wall, the diffusive flux equals the flux consumed by deposition. -/
theorem integrated_density_satisfies_wall_condition (p Ks : ℝ) (hp : 0 < p) (hKs : 0 < Ks) :
    -deriv (fun y ↦ 1 - Ks * p ^ 2 * cosh (p * y) / (p * sinh p + Ks * p ^ 2 * cosh p)) 1 = Ks * p ^ 2 * (1 - Ks * p ^ 2 * cosh (p * 1) / (p * sinh p + Ks * p ^ 2 * cosh p)) := by
  have hder : HasDerivAt (fun y ↦ 1 - Ks * p ^ 2 * cosh (p * y) / (p * sinh p + Ks * p ^ 2 * cosh p)) _ 1 :=
    ((((hasDerivAt_id' _).const_mul p).cosh.const_mul (Ks * p ^ 2)).div_const (p * sinh p + Ks * p ^ 2 * cosh p)).const_sub 1
  rw [hder.deriv]
  field_simp
  ring

/-- The final utilisation K·u(1), given by the wall value of the profile, equals K/(1 + Kφ coth φ). -/
theorem final_utilisation_closed_form (p Ks : ℝ) (hp : 0 < p) (hKs : 0 < Ks) :
    Ks * (1 - Ks * p ^ 2 * cosh (p * 1) / (p * sinh p + Ks * p ^ 2 * cosh p)) = Ks / (1 + Ks * p * cosh p / sinh p) := by
  field_simp
  ring

/-- The reciprocal of the closed-form final utilisation is the well-mixed reciprocal (1 + K)/K plus a diffusion term: 1/η∞ = 1/η₀ + φ coth φ − 1. -/
theorem inverse_utilisation_eq_well_mixed_plus_diffusion_term (p Ks : ℝ) (hp : 0 < p) (hKs : 0 < Ks) :
    (1 + Ks * p * cosh p / sinh p) / Ks = (1 + Ks) / Ks + p * cosh p / sinh p - 1 := by
  field_simp
  ring

end FinalUtilisationOfAPrecursorPulse
